import Mathlib

/-!
# Silicon carbide oxidation slowed by emitted silicon and carbon interstitials

Oxidizing SiC emits Si and C interstitials into an oxide of thickness X. They diffuse with diffusivity D, are captured at first-order rate kap, and vanish at the gas surface; lam = √(D/kap) is the capture length and x the distance from the SiC interface.

A species' saturation is its interfacial concentration divided by the value that stops the reaction. The relative rate y, the rate over that at an interstitial-free interface, is taken as (1 − Si saturation)(1 − C saturation). In the steady state the saturations are A·y for Si and B·y for C, so A·B·y² − Sg·y + 1 = 0, with Sg = 1 + A + B and discriminant Del.

The start-up case has A = B = 2 and equal relaxation times for both species: th is time over relaxation time, Ed = exp(−3·th), sst the common saturation and rate the relative rate.
-/

open Real

namespace SiliconCarbideOxidationSlowedByEmitted

/-- For the concentration profile sinh((X − x)/lam)/sinh(X/lam), scaled to 1 at the interface, the diffusive flux into the oxide at x = 0 is (D/lam)·coth(X/lam). -/
theorem interface_flux_of_sinh_profile (X D kap lam : ℝ) (hX : 0 < X) (hD : 0 < D) (hkap : 0 < kap) (elam : lam = √(D / kap)) :
    (-D) * deriv (fun x ↦ sinh ((X - x) / √(D / kap)) / sinh (X / √(D / kap))) 0 = D / lam * cosh (X / lam) / sinh (X / lam) := by
  subst elam
  have hder : HasDerivAt (fun x ↦ sinh ((X - x) / √(D / kap)) / sinh (X / √(D / kap))) _ 0 :=
    (((hasDerivAt_id' _).const_sub X).div_const (√(D / kap))).sinh.div_const (sinh (X / √(D / kap)))
  rw [hder.deriv]
  ring

/-- The discriminant of the quadratic for the steady relative rate equals 1 + 2(A + B) + (A − B)². -/
theorem discriminant_eq_one_add_emission_terms (A B Sg Del : ℝ) (hA : 0 < A) (hB : 0 < B) (eSg : Sg = 1 + A + B)
    (eDel : Del = Sg ^ 2 - 4 * A * B) :
    Del = 1 + 2 * (A + B) + (A - B) ^ 2 := by
  subst eDel eSg
  ring

/-- The saturation sst = 2(1 − exp(−3·th))/(4 − exp(−3·th)) satisfies the start-up equation: its derivative with respect to th is 2(1 − sst)² − sst. -/
theorem startup_saturation_satisfies_rate_equation (th Ed sst : ℝ) (hth : 0 < th) (hne : 4 - Ed ≠ 0) (hne1 : 4 - exp ((-3) * th) ≠ 0)
    (eEd : Ed = exp ((-3) * th)) (esst : sst = 2 * (1 - Ed) / (4 - Ed)) :
    deriv (fun th ↦ 2 * (1 - exp ((-3) * th)) / (4 - exp ((-3) * th))) th = 2 * (1 - sst) ^ 2 - sst := by
  subst esst eEd
  have hder : HasDerivAt (fun th ↦ 2 * (1 - exp ((-3) * th)) / (4 - exp ((-3) * th))) _ th :=
    ((((hasDerivAt_id' _).const_mul (-3)).exp.const_sub 1).const_mul 2).fun_div (((hasDerivAt_id' _).const_mul (-3)).exp.const_sub 4) hne1
  rw [hder.deriv]
  grind

/-- During start-up, the relative rate ((2 + Ed)/(4 − Ed))² equals (1 − sst)², the rate law for equal silicon and carbon saturations. -/
theorem startup_rate_eq_one_sub_saturation_sq (th Ed rate sst : ℝ) (hth : 0 < th) (hne : 4 - Ed ≠ 0) (eEd : Ed = exp ((-3) * th))
    (erate : rate = ((2 + Ed) / (4 - Ed)) ^ 2) (esst : sst = 2 * (1 - Ed) / (4 - Ed)) :
    rate = (1 - sst) ^ 2 := by
  subst esst erate eEd
  grind

end SiliconCarbideOxidationSlowedByEmitted
